import Mathlib

/-!
# Leakage current of a spin-blocked double quantum dot

A double quantum dot carries current by holes that pass from a (1,1) charge state, with one hole in each dot, through a (0,2) singlet to the drain. Each of the four (1,1) states is equally likely to be filled. One empties almost at once, one stays blocked, and two escape at the rate gs, which a magnetic field induces. Relaxation takes any (1,1) state to each of the three others at the rate ws. This is equivalent to a fresh draw among all four states at the rate 4·ws. An attempt to leave ends by an exit or by a draw, and its mean length is L = (1/4)·[1/(4·ws) + 2/(4·ws + gs)]. The current divided by the elementary charge is 1/L − 4·ws; Jf denotes its closed form as a dip.
-/

open Real

namespace LeakageCurrentOfASpinBlocked

/-- For positive ws and gs, the current per elementary charge, 1/L − 4·ws with the mean attempt length L written out, equals the dip form 12·ws·[1 − (8/9)·12·ws/(12·ws + gs)]. -/
theorem current_from_mean_attempt_length_eq_dip_form (ws gs Jf : ℝ) (hws : 0 < ws) (hgs : 0 < gs)
    (eJf : Jf = 12 * ws * (1 - 8 / 9 * 12 * ws / (12 * ws + gs))) :
    4 / (1 / (4 * ws) + 2 / (4 * ws + gs)) - 4 * ws = Jf := by
  subst eJf
  field_simp
  ring

/-- With the field-induced escape rate set to zero, the dip form of the current per elementary charge takes the value 4·ws/3. -/
theorem dip_form_at_zero_escape_rate (ws : ℝ) (hws : 0 < ws) (hne : 12 * ws + 0 ≠ 0) :
    12 * ws * (1 - 8 / 9 * 12 * ws / (12 * ws + 0)) = 4 * ws / 3 := by
  field_simp
  ring

end LeakageCurrentOfASpinBlocked
